import Mathlib

/-!
# Spin dependence of first-order exchange energy and a two-orbital model of Li + Li

Two monomers with spins SA, SB couple to total spin St. Their first-order single-exchange energy is taken as w0 + w1·Xf, with constants w0, w1 and Xf the eigenvalue of the spins' scalar product. The diagonal energy is w0 − w1·SA·SB, the spin-flip energy is 2·w1·SA·SB, and Zf is the spin-flip coefficient. Zhalf, Zs, Zt are Zf for two spins ½ (general St, singlet, triplet).

Li + Li is modelled by two valence electrons in two orbitals, with point-charge cores. d2 is the squared orbital overlap; Jv and Kv are the direct (electrostatic) and exchange integrals of the intermolecular Coulomb operator. The full first-order energy is taken as (Jv − Zv·Kv)/(1 − Zv·d2), with Zv (or t) the eigenvalue of the valence spin exchange. Here the spin-flip energy is Jv·d2 − Kv. Point-like spectator electrons, coupled to maximum spin, extend the model to higher monomer spins.
-/

open Real

namespace SpinDependenceOfFirstOrderExchange

/-- For positive SA, SB, St, w0 and w1, the single-exchange energy w0 + w1·Xf equals the diagonal energy plus Zf times the spin-flip energy. -/
theorem single_exchange_energy_eq_diagonal_plus_spin_flip (SA SB St w0 w1 Xf Zf : ℝ) (hSA : 0 < SA) (hSB : 0 < SB) (hSt : 0 < St) (hw0 : 0 < w0)
    (hw1 : 0 < w1) (eXf : Xf = (St * (St + 1) - SA * (SA + 1) - SB * (SB + 1)) / 2)
    (eZf : Zf = (St * (St + 1) + 2 * SA * SB - SA * (SA + 1) - SB * (SB + 1)) / (4 * SA * SB)) :
    w0 + w1 * Xf = w0 - w1 * SA * SB + Zf * 2 * w1 * SA * SB := by
  subst eZf eXf
  field_simp
  ring

/-- For positive spins, the spin-flip coefficient at total spin St exceeds that at St − 1 by St/(2·SA·SB). -/
theorem lande_interval_rule_for_spin_flip_coefficient (SA SB St Zf : ℝ) (hSA : 0 < SA) (hSB : 0 < SB) (hSt : 0 < St)
    (eZf : Zf = (St * (St + 1) + 2 * SA * SB - SA * (SA + 1) - SB * (SB + 1)) / (4 * SA * SB)) :
    Zf - ((St - 1) * (St - 1 + 1) + 2 * SA * SB - SA * (SA + 1) - SB * (SB + 1)) / (4 * SA * SB) = St / (2 * SA * SB) := by
  subst eZf
  ring

/-- For positive Jv, Kv, d2 and Zv and a nonzero denominator, the full first-order energy minus the electrostatic energy Jv equals Zv·(Jv·d2 − Kv)/(1 − Zv·d2). -/
theorem full_exchange_energy_of_two_orbital_model (Jv Kv d2 Zv : ℝ) (hJv : 0 < Jv) (hKv : 0 < Kv) (hd2 : 0 < d2) (hZv : 0 < Zv)
    (hne : 1 - Zv * d2 ≠ 0) :
    (Jv - Zv * Kv) / (1 - Zv * d2) - Jv = Zv * (Jv * d2 - Kv) / (1 - Zv * d2) := by
  field_simp
  ring

/-- For positive Jv, Kv and d2, the derivative of the full first-order energy with respect to the spin-exchange value t, at t = 0, is the spin-flip energy Jv·d2 − Kv. -/
theorem linear_coefficient_in_spin_exchange_is_spin_flip_energy (Jv Kv d2 : ℝ) (hJv : 0 < Jv) (hKv : 0 < Kv) (hd2 : 0 < d2) (hne : 1 - 0 * d2 ≠ 0) :
    deriv (fun t ↦ (Jv - t * Kv) / (1 - t * d2)) 0 = Jv * d2 - Kv := by
  have hder : HasDerivAt (fun t ↦ (Jv - t * Kv) / (1 - t * d2)) _ 0 :=
    (((hasDerivAt_id' _).mul_const Kv).const_sub Jv).fun_div (((hasDerivAt_id' _).mul_const d2).const_sub 1) (by positivity)
  rw [hder.deriv]
  ring

/-- For two monomers of spin ½ and positive total spin St, the spin-flip coefficient is St·(St + 1) − 1. -/
theorem spin_flip_coefficient_for_two_doublets (St Zhalf : ℝ) (hSt : 0 < St)
    (eZhalf : Zhalf = (St * (St + 1) + 2 * (1 / 2) * (1 / 2) - 1 / 2 * (1 / 2 + 1) - 1 / 2 * (1 / 2 + 1)) / (4 * (1 / 2) * (1 / 2))) :
    Zhalf = St * (St + 1) - 1 := by
  subst eZhalf
  ring

/-- For two spins ½, the full triplet-minus-singlet splitting in units of the spin-flip energy, Zt/(1 − Zt·d2) − Zs/(1 − Zs·d2), equals 2/(1 − d2²), provided the denominators are nonzero. -/
theorem full_singlet_triplet_gap_in_units_of_spin_flip_energy (d2 Zs Zt : ℝ) (hd2 : 0 < d2) (hne : 1 - Zt * d2 ≠ 0) (hne1 : 1 - Zs * d2 ≠ 0)
    (hne2 : 1 - d2 ^ 2 ≠ 0)
    (eZs : Zs = (0 * (0 + 1) + 2 * (1 / 2) * (1 / 2) - 1 / 2 * (1 / 2 + 1) - 1 / 2 * (1 / 2 + 1)) / (4 * (1 / 2) * (1 / 2)))
    (eZt : Zt = (1 * (1 + 1) + 2 * (1 / 2) * (1 / 2) - 1 / 2 * (1 / 2 + 1) - 1 / 2 * (1 / 2 + 1)) / (4 * (1 / 2) * (1 / 2))) :
    Zt / (1 - Zt * d2) - Zs / (1 - Zs * d2) = 2 / (1 - d2 ^ 2) := by
  subst eZt eZs
  grind

/-- For positive spins, 1/2 + Xf/(2·SA·SB), the model's expression for the mean spin exchange of the two valence electrons, equals the spin-flip coefficient Zf. -/
theorem valence_spin_exchange_eq_spin_flip_coefficient (SA SB St Xf Zf : ℝ) (hSA : 0 < SA) (hSB : 0 < SB) (hSt : 0 < St)
    (eXf : Xf = (St * (St + 1) - SA * (SA + 1) - SB * (SB + 1)) / 2)
    (eZf : Zf = (St * (St + 1) + 2 * SA * SB - SA * (SA + 1) - SB * (SB + 1)) / (4 * SA * SB)) :
    1 / 2 + Xf / (2 * SA * SB) = Zf := by
  subst eZf eXf
  field_simp
  ring

/-- The expression (2 + d2)/(1 − d2), the model's ratio of the upper to the lower full-energy interval for two triplet monomers, differs from the Landé value 2 by 3·d2/(1 − d2), for positive d2 ≠ 1. -/
theorem interval_ratio_excess_over_lande_value (d2 : ℝ) (hd2 : 0 < d2) (hne : 1 - d2 ≠ 0) :
    (2 + d2) / (1 - d2) - 2 = 3 * d2 / (1 - d2) := by
  field_simp
  ring

end SpinDependenceOfFirstOrderExchange
